import Mathlib

/-!
# Algebraic identities behind the cubic Stevens operators of ranks 4 and 6

A cubic crystal field on a multiplet J (ħ=1) is written with Stevens operators, obtained from harmonic polynomials by substituting angular momentum components and averaging over orderings.

Coordinates x, y, z follow the fourfold axes; rr=x²+y², r2=rr+z², s4=x⁴+y⁴+z⁴, p44=Re(x+iy)⁴. The axial harmonic polynomials are p₄⁰=8z⁴−24z²·rr+3rr² and p₆⁰=16z⁶−120z⁴·rr+90z²·rr²−5rr³; K4=p₄⁰+5·p44 and K6=p₆⁰−21(10z²−rr)·p44.

The state |mz⟩ has Jz eigenvalue mz; lam=J(J+1), uu=lam−mz², gm=11(mz+2)²+6−lam. On this state, o4, o6 and dn are the eigenvalues of the Stevens operators O₄⁰, O₆⁰ and of J₊J₋. Spq (S21, S02, S41, S22, S03) is the eigenvalue of the sum over all orderings of p factors Jz, q factors J₊ and q factors J₋. The factor g1 satisfies [J₋,J₊⁶]|mz⟩=g1·J₊⁵|mz⟩.

The closed forms of these eigenvalues, the ordering averages and the commutator recursion are taken as given; the theorems are polynomial identities in real variables.
-/

open Real

namespace AlgebraicIdentitiesBehindTheCubicStevens

/-- The mean of the values of A = 11Jz² − lam − 38 at mz and mz + 4, which is the factor multiplying J₊⁴|mz⟩ in ½{A, J₊⁴}|mz⟩, equals gm. -/
theorem anticommutator_factor_eq_gm (mz lam gm : ℝ) (egm : gm = 11 * (mz + 2) ^ 2 + 6 - lam) :
    (11 * mz ^ 2 + 11 * (mz + 4) ^ 2) / 2 - lam - 38 = gm := by
  subst egm
  ring

/-- The degree-4 combination K4 = p₄⁰ + 5·p44 equals 20·s4 − 12·r2², an expression symmetric in x², y², z². -/
theorem degree_four_harmonic_in_cubic_form (x y z p44 rr K4 r2 s4 : ℝ) (ep44 : p44 = x ^ 4 - 6 * x ^ 2 * y ^ 2 + y ^ 4)
    (err : rr = x ^ 2 + y ^ 2)
    (eK4 : K4 = 8 * z ^ 4 - 24 * z ^ 2 * rr + 3 * rr ^ 2 + 5 * p44) (er2 : r2 = rr + z ^ 2)
    (es4 : s4 = x ^ 4 + y ^ 4 + z ^ 4) :
    K4 = 20 * s4 - 12 * r2 ^ 2 := by
  subst es4 er2 eK4 err ep44
  ring

/-- The degree-6 combination K6 = p₆⁰ − 21(10z² − rr)·p44 equals 1848x²y²z² + 84·r2·s4 − 68·r2³, an expression symmetric in x², y², z². -/
theorem degree_six_harmonic_in_cubic_form (x y z p44 rr K6 r2 s4 : ℝ) (ep44 : p44 = x ^ 4 - 6 * x ^ 2 * y ^ 2 + y ^ 4)
    (err : rr = x ^ 2 + y ^ 2)
    (eK6 : K6 = 16 * z ^ 6 - 120 * z ^ 4 * rr + 90 * z ^ 2 * rr ^ 2 - 5 * rr ^ 3 - 21 * (10 * z ^ 2 - rr) * p44)
    (er2 : r2 = rr + z ^ 2) (es4 : s4 = x ^ 4 + y ^ 4 + z ^ 4) :
    K6 = 1848 * x ^ 2 * y ^ 2 * z ^ 2 + 84 * r2 * s4 - 68 * r2 ^ 3 := by
  subst es4 er2 eK6 err ep44
  ring

/-- With the given ordering sums, 8mz⁴ − 2·S21 + S02/2, the value on |mz⟩ of p₄⁰ averaged over orderings, equals the eigenvalue o4 of O₄⁰. -/
theorem symmetrized_p40_eq_stevens_o40_eigenvalue (mz lam uu S02 S21 o4 : ℝ) (euu : uu = lam - mz ^ 2)
    (eS02 : S02 = 6 * uu ^ 2 - 4 * uu + 6 * mz ^ 2)
    (eS21 : S21 = (12 * mz ^ 2 + 2) * uu - 8 * mz ^ 2)
    (eo4 : o4 = 35 * mz ^ 4 - (30 * lam - 25) * mz ^ 2 + 3 * lam ^ 2 - 6 * lam) :
    8 * mz ^ 4 - 2 * S21 + S02 / 2 = o4 := by
  subst eo4 eS21 eS02 euu
  ring

/-- With the given ordering sums, 16mz⁶ − 4·S41 + S22 − S03/4, the value on |mz⟩ of p₆⁰ averaged over orderings, equals the eigenvalue o6 of O₆⁰. -/
theorem symmetrized_p60_eq_stevens_o60_eigenvalue (mz lam uu S03 S22 S41 o6 : ℝ) (euu : uu = lam - mz ^ 2)
    (eS03 : S03 = 20 * uu ^ 3 - 40 * uu ^ 2 + (100 * mz ^ 2 + 32) * uu - 80 * mz ^ 2)
    (eS22 : S22 = (90 * mz ^ 2 + 30) * uu ^ 2 - (300 * mz ^ 2 + 44) * uu + 90 * mz ^ 4 + 166 * mz ^ 2)
    (eS41 : S41 = (30 * mz ^ 4 + 30 * mz ^ 2 + 2) * uu - 40 * mz ^ 4 - 12 * mz ^ 2)
    (eo6 : o6 = 231 * mz ^ 6 - (315 * lam - 735) * mz ^ 4 + (105 * lam ^ 2 - 525 * lam + 294) * mz ^ 2 - 5 * lam ^ 3 + 40 * lam ^ 2 - 60 * lam) :
    16 * mz ^ 6 - 4 * S41 + S22 - S03 / 4 = o6 := by
  subst eo6 eS41 eS22 eS03 euu
  ring

/-- Ten times (mz + 2)² + 1/3 minus lam − (mz + 2)² − 8/3 equals gm. These two expressions are the given factors multiplying J₊⁴|mz⟩ in the ordering averages of z²(x+iy)⁴ and rr·(x+iy)⁴, respectively. -/
theorem symmetrized_p64_factor_eq_gm (mz lam gm : ℝ) (egm : gm = 11 * (mz + 2) ^ 2 + 6 - lam) :
    10 * ((mz + 2) ^ 2 + 1 / 3) - (lam - (mz + 2) ^ 2 - 8 / 3) = gm := by
  subst egm
  ring

/-- The second step of the commutator recursion, [lam − (mz + 5)(mz + 4)]·g1(mz) − dn·g1(mz − 1), equals 12·gm. This expression is the factor multiplying J₊⁴|mz⟩ in [J₋, [J₋, J₊⁶]]|mz⟩. -/
theorem double_commutator_factor_eq_twelve_gm (mz lam dn g1 gm : ℝ) (edn : dn = lam - mz * (mz - 1))
    (eg1 : g1 = lam - (mz + 6) * (mz + 5) - dn) (egm : gm = 11 * (mz + 2) ^ 2 + 6 - lam) :
    (lam - (mz + 5) * (mz + 4)) * g1 - dn * (lam - (mz - 1 + 6) * (mz - 1 + 5) - (lam - (mz - 1) * (mz - 1 - 1))) = 12 * gm := by
  subst egm eg1 edn
  ring

end AlgebraicIdentitiesBehindTheCubicStevens
